import Mathlib

/-!
# Hopping time of a charged defect: sensitivity to conductivity and to hop correlation

A singly charged defect in an isotropic liquid moves by vehicular diffusion (coefficient D_v) and by independent Grotthuss hops of length l with mean waiting time τ. Successive hops turn through independent angles with mean cosine g, giving the correlation factor f = (1 + g)/(1 − g). The premises are D = D_v + f·l²/(6τ) for the total diffusion coefficient and the Nernst–Einstein relation, by which D is proportional to the molar conductivity λ at fixed temperature.

Let D₀ be the value of D at a reference conductivity λ₀. In the theorems, u = λ/λ₀ = D/D₀ is the relative conductivity and x = D_v/D₀ is the vehicular share at the reference point (physically x < 1). At fixed temperature, l, g and D_v, the hopping time in units of f·l²/(6D₀) is then 1/(u − x). The symbol ee stands for 1 − g.
-/

open Real

namespace HoppingTimeOfAChargedDefect

/-- For x > 0 and x ≠ 1, the logarithmic derivative of the scaled hopping time 1/(u − x) with respect to the relative conductivity u, written as u times the derivative divided by the value, equals −1/(1 − x) at u = 1. -/
theorem log_sensitivity_of_hopping_time_to_conductivity (x : ℝ) (hx : 0 < x) (hne : 1 - x ≠ 0) :
    1 * deriv (fun u ↦ 1 / (u - x)) 1 * (1 - x) = (-1) / (1 - x) := by
  have hder : HasDerivAt (fun u ↦ 1 / (u - x)) _ 1 :=
    (hasDerivAt_const _ 1).fun_div ((hasDerivAt_id' _).sub_const x) (by positivity)
  rw [hder.deriv]
  field_simp
  ring

/-- For a mean turning cosine g = 1 − ee with ee > 0, the correlation factor (1 + g)/(1 − g) equals exactly 2/ee − 1. -/
theorem correlation_factor_in_terms_of_one_minus_mean_cosine (ee : ℝ) (hee : 0 < ee) (hne : 1 - (1 - ee) ≠ 0) :
    (1 + (1 - ee)) / (1 - (1 - ee)) = 2 / ee - 1 := by
  field_simp
  ring

end HoppingTimeOfAChargedDefect
